import Mathlib

/-!
# Power gating of a non-volatile flip-flop: rail discharge, break-even time and retention

An idle non-volatile flip-flop either stays powered, drawing constant power Pa, or is power gated: its bit is stored in a magnetic tunnel junction, the supply switch is opened, and the bit is later restored. Gating is assumed to draw constant power Pb while off, plus a fixed energy Es for store and restore together, which last ttr in total. tt is the time spent with the switch open.

In the circuit model, a supply of constant voltage Vs feeds the latch's rail through the open switch's conductance gg. The rail has voltage vs, with capacitance Cs and leakage conductance Gs to ground; ks = Gs/(Gs+gg) is its final fractional voltage drop and tvs = Cs/(Gs+gg) its time constant. The idle power is Gs·Vs², the steady off power ks·gg·Vs². The junction flips thermally at rate Gr in either direction.
-/

open Real

namespace PowerGatingOfANonVolatile

/-- With the switch open, the rail voltage vs = Vs − ks·Vs·(1 − exp(−tt/tvs)) satisfies the charge balance: Cs times its time derivative equals the current gg·(Vs − vs) through the switch minus the leakage current Gs·vs. -/
theorem rail_voltage_satisfies_charge_balance (tt Cs Gs gg Vs ks tvs vs : ℝ) (htt : 0 < tt) (hCs : 0 < Cs) (hGs : 0 < Gs)
    (hgg : 0 < gg) (hVs : 0 < Vs) (eks : ks = Gs / (Gs + gg)) (etvs : tvs = Cs / (Gs + gg))
    (evs : vs = Vs - ks * Vs * (1 - exp ((-tt) / tvs))) :
    Cs * deriv (fun tt ↦ Vs - Gs / (Gs + gg) * Vs * (1 - exp ((-tt) / (Cs / (Gs + gg))))) tt = gg * (Vs - vs) - Gs * vs := by
  subst evs etvs eks
  have hder : HasDerivAt (fun tt ↦ Vs - Gs / (Gs + gg) * Vs * (1 - exp ((-tt) / (Cs / (Gs + gg))))) _ tt :=
    ((((hasDerivAt_id' _).fun_neg.div_const (Cs / (Gs + gg))).exp.const_sub 1).const_mul (Gs / (Gs + gg) * Vs)).const_sub Vs
  rw [hder.deriv]
  field_simp
  ring

/-- The rail's energy overhead ks²·Cs·Vs² equals the idle power minus the steady off power, multiplied by the rail's time constant tvs. -/
theorem rail_overhead_eq_saved_power_mul_time_constant (Cs Gs gg Vs ks tvs : ℝ) (hCs : 0 < Cs) (hGs : 0 < Gs) (hgg : 0 < gg) (hVs : 0 < Vs)
    (eks : ks = Gs / (Gs + gg)) (etvs : tvs = Cs / (Gs + gg)) :
    ks ^ 2 * Cs * Vs ^ 2 = (Gs * Vs ^ 2 - ks * gg * Vs ^ 2) * tvs := by
  subst etvs eks
  field_simp
  ring

/-- For Pa ≠ Pb, the ungated energy Pa·(ttr + tt) minus the gated energy Es + Pb·tt equals (Pa − Pb)·(tt − t₀). Here the threshold is t₀ = (1 − δ)·Es/(Pa − Pb), with δ = Pa·ttr/Es. -/
theorem gating_saving_eq_power_difference_mul_time_past_threshold (tt Pa Pb Es ttr : ℝ) (htt : 0 < tt) (hPa : 0 < Pa) (hPb : 0 < Pb) (hEs : 0 < Es)
    (httr : 0 < ttr) (hne : Pa - Pb ≠ 0) :
    Pa * (ttr + tt) - (Es + Pb * tt) = (Pa - Pb) * (tt - (1 - Pa * ttr / Es) * Es / (Pa - Pb)) := by
  field_simp
  ring

/-- With the store and restore durations neglected and Pa ≠ Pb, the fraction of the ungated energy Pa·tt saved by gating is (1 − Pb/Pa)·(1 − t_BE/tt), where t_BE = Es/(Pa − Pb) is the break-even time. -/
theorem saved_fraction_in_terms_of_break_even_time (tt Pa Pb Es : ℝ) (htt : 0 < tt) (hPa : 0 < Pa) (hPb : 0 < Pb) (hEs : 0 < Es)
    (hne : Pa - Pb ≠ 0) :
    (Pa * tt - Es - Pb * tt) / (Pa * tt) = (1 - Pb / Pa) * (1 - Es / (Pa - Pb) / tt) := by
  field_simp
  ring

/-- The probability p = (1 − exp(−2·Gr·tt))/2 that the stored bit is wrong after time tt satisfies the rate equation dp/dtt = Gr·(1 − 2p). -/
theorem retention_error_satisfies_rate_equation (tt Gr : ℝ) (htt : 0 < tt) (hGr : 0 < Gr) :
    deriv (fun tt ↦ (1 - exp ((-2) * Gr * tt)) / 2) tt = Gr * (1 - 2 * (1 - exp ((-2) * Gr * tt)) / 2) := by
  have hder : HasDerivAt (fun tt ↦ (1 - exp ((-2) * Gr * tt)) / 2) _ tt :=
    (((hasDerivAt_id' _).const_mul ((-2) * Gr)).exp.const_sub 1).div_const 2
  rw [hder.deriv]
  ring

end PowerGatingOfANonVolatile
